import Mathlib

/-!
# Hillert grain growth in a columnar film and the strain energy of (111) grains

In a columnar film, a grain has the radius R of the circle with its area. It grows by dR/dt = c(1/R_c − 1/R), where c is boundary mobility times boundary energy and R_c is the critical radius. The relative size is u = R/R_c, and time is measured by τ = ln(R_c/R₀), with R₀ the starting value of R_c. In the steady state, R_c·dR_c/dt = c/4, and 2/(2 − u) + ln(2 − u) + τ is constant along a grain's path for u < 2.

The elastic part concerns a cubic crystal grain with its (111) plane parallel to the film. Kb is C₁₁ + 2C₁₂ and Gs is C₄₄, with C₁₁, C₁₂ and C₄₄ the elastic constants. The equal-biaxial in-plane strain is en > 0, z is a variable strain normal to the film, and xs is its particular value en(4Gs − 2Kb)/(Kb + 4Gs).
-/

open Real

namespace HillertGrainGrowthInAColumnar

/-- The steady-state rate du/dτ of the relative grain size, 4(1 − 1/u) − u, equals −(2 − u)²/u. -/
theorem relative_growth_rate_eq_neg_square_div (u : ℝ) (hu : 0 < u) :
    4 * (1 - 1 / u) - u = (-(2 - u) ^ 2) / u := by
  field_simp
  ring

/-- The derivative of 2/(2 − u) + ln(2 − u) with respect to the relative grain size u is u/(2 − u)². -/
theorem deriv_path_function_eq (u : ℝ) (hu : 0 < u) (hne : 2 - u ≠ 0) (hne1 : (2 - u) ^ 2 ≠ 0) :
    deriv (fun u ↦ 2 / (2 - u) + log (2 - u)) u = u / (2 - u) ^ 2 := by
  have hder : HasDerivAt (fun u ↦ 2 / (2 - u) + log (2 - u)) _ u :=
    ((hasDerivAt_const _ 2).fun_div ((hasDerivAt_id' _).const_sub 2) hne).fun_add (((hasDerivAt_id' _).const_sub 2).log hne)
  rw [hder.deriv]
  field_simp
  ring

/-- At fixed in-plane strain, the derivative of the elastic energy per volume of a (111) grain with respect to the normal strain is zero at xs. -/
theorem strain_energy_111_stationary_at_normal_strain (Kb Gs en xs : ℝ) (hKb : 0 < Kb) (hGs : 0 < Gs) (hen : 0 < en)
    (exs : xs = en * (4 * Gs - 2 * Kb) / (Kb + 4 * Gs)) :
    deriv (fun z ↦ Kb * (2 * en + z) ^ 2 / 6 + 2 * Gs * (z - en) ^ 2 / 3) xs = 0 := by
  subst exs
  have hder : HasDerivAt (fun z ↦ Kb * (2 * en + z) ^ 2 / 6 + 2 * Gs * (z - en) ^ 2 / 3) _ (en * (4 * Gs - 2 * Kb) / (Kb + 4 * Gs)) :=
    (((((hasDerivAt_id' _).const_add (2 * en)).fun_pow 2).const_mul Kb).div_const 6).fun_add (((((hasDerivAt_id' _).sub_const en).fun_pow 2).const_mul (2 * Gs)).div_const 3)
  rw [hder.deriv]
  field_simp
  ring

/-- At the normal strain xs, the elastic energy per volume of a (111) grain is 6·Gs·Kb/(Kb + 4Gs) times the square of the in-plane strain. -/
theorem strain_energy_111_at_stationary_normal_strain (Kb Gs en xs : ℝ) (hKb : 0 < Kb) (hGs : 0 < Gs) (hen : 0 < en)
    (exs : xs = en * (4 * Gs - 2 * Kb) / (Kb + 4 * Gs)) :
    Kb * (2 * en + xs) ^ 2 / 6 + 2 * Gs * (xs - en) ^ 2 / 3 = 6 * Gs * Kb / (Kb + 4 * Gs) * en ^ 2 := by
  subst exs
  field_simp
  ring

end HillertGrainGrowthInAColumnar
